import Mathlib

/-!
# Origin of the electron coordinates and the mass-polarisation term of a molecule

In a nonrelativistic molecule with nuclear masses Mₐ and positions Xₐ, electrons are measured from an origin Σ wₐXₐ, with Σ wₐ = 1. After the centre of mass is separated, the kinetic energy contains −(ħ²/2)η(Σᵢ∇ᵢ)², where ∇ᵢ are electron gradients and η = Σ wₐ²/Mₐ; this form is taken as given.

For three nuclei, Ma, Mb, Mc are the positive masses and Mn3 their sum; da, db and −da − db are the weights' deviations from Ma/Mn3, Mb/Mn3, Mc/Mn3.

For two nuclei, Mnuc = Ma + Mb, mur = Ma·Mb/Mnuc is the reduced mass, and lamg = (Ma − Mb)/(2·Mnuc). XA, XB are the nuclear positions, RN = (Ma·XA + Mb·XB)/Mnuc their centre of mass, and x1, x2 the laboratory positions of two electrons. Each position is one Cartesian component, and e is the elementary charge.
-/

open Real

namespace OriginOfTheElectronCoordinatesAnd

/-- For three nuclei with origin weights Ma/Mn3 + da, Mb/Mn3 + db and Mc/Mn3 − da − db, the coefficient η equals the inverse total nuclear mass plus the sum of the squared deviations, each divided by the mass of its nucleus. -/
theorem eta_three_nuclei_eq_inverse_nuclear_mass_add_squares (Ma Mb Mc da db Mn3 : ℝ) (hMa : 0 < Ma) (hMb : 0 < Mb) (hMc : 0 < Mc)
    (eMn3 : Mn3 = Ma + Mb + Mc) :
    (Ma / Mn3 + da) ^ 2 / Ma + (Mb / Mn3 + db) ^ 2 / Mb + (Mc / Mn3 - da - db) ^ 2 / Mc = 1 / Mn3 + da ^ 2 / Ma + db ^ 2 / Mb + (da + db) ^ 2 / Mc := by
  subst eMn3
  field_simp
  ring

/-- In a diatomic molecule, shifting the nuclear centre of mass by lamg times the bond vector XB − XA gives the midpoint of the bond. -/
theorem midpoint_eq_nuclear_centre_of_mass_add_shift (Ma Mb XA XB Mnuc RN lamg : ℝ) (hMa : 0 < Ma) (hMb : 0 < Mb) (eMnuc : Mnuc = Ma + Mb)
    (eRN : RN = (Ma * XA + Mb * XB) / Mnuc) (elamg : lamg = (Ma - Mb) / (2 * Mnuc)) :
    RN + lamg * (XB - XA) = (XA + XB) / 2 := by
  subst elamg eRN eMnuc
  field_simp
  ring

/-- In a diatomic molecule, 1/(4·mur), the value of η for the midpoint origin, equals 1/Mnuc, its value for the nuclear centre of mass, plus lamg²/mur. -/
theorem midpoint_eta_eq_inverse_nuclear_mass_add_shift_term (Ma Mb Mnuc lamg mur : ℝ) (hMa : 0 < Ma) (hMb : 0 < Mb) (eMnuc : Mnuc = Ma + Mb)
    (elamg : lamg = (Ma - Mb) / (2 * Mnuc)) (emur : mur = Ma * Mb / Mnuc) :
    1 / (4 * mur) = 1 / Mnuc + lamg ^ 2 / mur := by
  subst emur elamg eMnuc
  field_simp
  ring

/-- For two nuclei of charge e and two electrons, as in HD, a component of the electric dipole divided by e, XA + XB − x1 − x2, equals 2·lamg·(XB − XA) minus the two electron coordinates measured from the nuclear centre of mass. -/
theorem dipole_with_electrons_measured_from_nuclear_centre_of_mass (Ma Mb XA XB x1 x2 Mnuc RN lamg : ℝ) (hMa : 0 < Ma) (hMb : 0 < Mb)
    (eMnuc : Mnuc = Ma + Mb) (eRN : RN = (Ma * XA + Mb * XB) / Mnuc)
    (elamg : lamg = (Ma - Mb) / (2 * Mnuc)) :
    XA + XB - x1 - x2 = 2 * lamg * (XB - XA) - (x1 - RN) - (x2 - RN) := by
  subst elamg eRN eMnuc
  field_simp
  ring

end OriginOfTheElectronCoordinatesAnd
